import Mathlib

/-!
# Interface matching for potential modes in a double-gate silicon channel

A silicon fin |x| < aa (aa is half its thickness) has an oxide of thickness bb on each side and ideal metal gates at one voltage. Permittivities are constant and isotropic, with rr = ε_ox/ε_si. Layers and fixed charge are uniform along y, the distance from the drain; mobile charge is omitted.

After subtracting the long-channel potential, the remainder obeys Laplace's equation and vanishes on the gates. Its modes decay as exp(−ky), with wavenumber k. Their profiles are cos(kx) (symmetric) or sin(kx) (antisymmetric) in silicon, and proportional to sin(k(aa + bb − x)) in the oxide at x > aa.

Weighting the silicon profile by sin(k·bb) and the oxide profile by cos(k·aa) or sin(k·aa), respectively, makes the potential continuous at x = aa. Continuity of normal displacement requires the mismatch there, silicon x-derivative minus rr times oxide x-derivative, to vanish. k, aa, bb and rr are positive.
-/

open Real

namespace InterfaceMatchingForPotentialModesIn

/-- For the symmetric mode, with profile sin(k·bb)·cos(kx) in silicon and cos(k·aa)·sin(k(aa + bb − x)) in the oxide, the silicon slope minus rr times the oxide slope at the interface x = aa equals −k·[sin(k·aa)·sin(k·bb) − rr·cos(k·aa)·cos(k·bb)]. -/
theorem symmetric_mode_displacement_mismatch (k aa bb rr : ℝ) (hk : 0 < k) (haa : 0 < aa) (hbb : 0 < bb) (hrr : 0 < rr) :
    sin (k * bb) * deriv (fun x ↦ cos (k * x)) aa - rr * cos (k * aa) * deriv (fun x ↦ sin (k * (aa + bb - x))) aa = (-k) * (sin (k * aa) * sin (k * bb) - rr * cos (k * aa) * cos (k * bb)) := by
  have hder1 : HasDerivAt (fun x ↦ cos (k * x)) _ aa :=
    ((hasDerivAt_id' _).const_mul k).cos
  have hder2 : HasDerivAt (fun x ↦ sin (k * (aa + bb - x))) _ aa :=
    (((hasDerivAt_id' _).const_sub (aa + bb)).const_mul k).sin
  rw [hder1.deriv, hder2.deriv]
  ring

/-- For the antisymmetric mode, with profile sin(k·bb)·sin(kx) in silicon and sin(k·aa)·sin(k(aa + bb − x)) in the oxide, the silicon slope minus rr times the oxide slope at the interface x = aa equals k·[cos(k·aa)·sin(k·bb) + rr·sin(k·aa)·cos(k·bb)]. -/
theorem antisymmetric_mode_displacement_mismatch (k aa bb rr : ℝ) (hk : 0 < k) (haa : 0 < aa) (hbb : 0 < bb) (hrr : 0 < rr) :
    sin (k * bb) * deriv (fun x ↦ sin (k * x)) aa - rr * sin (k * aa) * deriv (fun x ↦ sin (k * (aa + bb - x))) aa = k * (cos (k * aa) * sin (k * bb) + rr * sin (k * aa) * cos (k * bb)) := by
  have hder1 : HasDerivAt (fun x ↦ sin (k * x)) _ aa :=
    ((hasDerivAt_id' _).const_mul k).sin
  have hder2 : HasDerivAt (fun x ↦ sin (k * (aa + bb - x))) _ aa :=
    (((hasDerivAt_id' _).const_sub (aa + bb)).const_mul k).sin
  rw [hder1.deriv, hder2.deriv]
  ring

end InterfaceMatchingForPotentialModesIn
